import Mathlib

/-!
# Heat Conduction in a Straight Fin with a Wetted or Sealed Tip

A wide, straight fin stands in a fluid, in a steady state and without internal heat generation. Its thickness is tt, its length from base to tip LL and its thermal conductivity kk. The heat transfer coefficient hh is the same on both sides and on the tip, unless the tip is thermally sealed. hh, kk and the fluid temperature are constant.

Temperatures are excesses over the fluid temperature. Along the fin they are taken as uniform over the thickness and divided by the excess at the base; xx is the distance from the base. The estimate across the thickness instead assumes a parabolic profile, divided by the excess at the side surface.

The abbreviations are ms = √(2·hh/(kk·tt)) and be = hh/(kk·ms). GG is the conductance of the fin with a wetted tip: heat flow through the base per unit footprint area and unit base excess.
-/

open Real

namespace HeatConductionInAStraightFin

/-- The relative temperature profile of the fin with a wetted tip has the value 1 at the base, so it meets the condition set there. -/
theorem wetted_tip_profile_at_base_eq_one (hh kk tt LL : ℝ) (hhh : 0 < hh) (hkk : 0 < kk) (htt : 0 < tt) (hLL : 0 < LL) :
    (cosh (√(2 * hh / (kk * tt)) * (LL - 0)) + hh / (kk * √(2 * hh / (kk * tt))) * sinh (√(2 * hh / (kk * tt)) * (LL - 0))) / (cosh (√(2 * hh / (kk * tt)) * LL) + hh / (kk * √(2 * hh / (kk * tt))) * sinh (√(2 * hh / (kk * tt)) * LL)) = 1 := by
  field_simp
  ring

/-- For the temperature profile with a wetted tip, the conductive heat flux into the fin at the base, per unit base excess, equals the closed expression for GG. -/
theorem wetted_tip_base_flux_eq_conductance (hh kk tt LL ms be GG : ℝ) (hhh : 0 < hh) (hkk : 0 < kk) (htt : 0 < tt) (hLL : 0 < LL)
    (ems : ms = √(2 * hh / (kk * tt))) (ebe : be = hh / (kk * ms))
    (eGG : GG = kk * ms * (sinh (ms * LL) + be * cosh (ms * LL)) / (cosh (ms * LL) + be * sinh (ms * LL))) :
    (-kk) * deriv (fun xx ↦ (cosh (√(2 * hh / (kk * tt)) * (LL - xx)) + hh / (kk * √(2 * hh / (kk * tt))) * sinh (√(2 * hh / (kk * tt)) * (LL - xx))) / (cosh (√(2 * hh / (kk * tt)) * LL) + hh / (kk * √(2 * hh / (kk * tt))) * sinh (√(2 * hh / (kk * tt)) * LL))) 0 = GG := by
  subst eGG ebe ems
  have hder : HasDerivAt (fun xx ↦ (cosh (√(2 * hh / (kk * tt)) * (LL - xx)) + hh / (kk * √(2 * hh / (kk * tt))) * sinh (√(2 * hh / (kk * tt)) * (LL - xx))) / (cosh (√(2 * hh / (kk * tt)) * LL) + hh / (kk * √(2 * hh / (kk * tt))) * sinh (√(2 * hh / (kk * tt)) * LL))) _ 0 :=
    ((((hasDerivAt_id' _).const_sub LL).const_mul (√(2 * hh / (kk * tt)))).cosh.fun_add ((((hasDerivAt_id' _).const_sub LL).const_mul (√(2 * hh / (kk * tt)))).sinh.const_mul (hh / (kk * √(2 * hh / (kk * tt)))))).div_const (cosh (√(2 * hh / (kk * tt)) * LL) + hh / (kk * √(2 * hh / (kk * tt))) * sinh (√(2 * hh / (kk * tt)) * LL))
  rw [hder.deriv]
  ring

/-- At zero fin length, the expression for the conductance with a wetted tip reduces to the heat transfer coefficient hh, the value for the bare footprint. -/
theorem wetted_tip_conductance_at_zero_length (hh kk tt : ℝ) (hhh : 0 < hh) (hkk : 0 < kk) (htt : 0 < tt)
    (hne : cosh (√(2 * hh / (kk * tt)) * 0) + hh / (kk * √(2 * hh / (kk * tt))) * sinh (√(2 * hh / (kk * tt)) * 0) ≠ 0) :
    kk * √(2 * hh / (kk * tt)) * (sinh (√(2 * hh / (kk * tt)) * 0) + hh / (kk * √(2 * hh / (kk * tt))) * cosh (√(2 * hh / (kk * tt)) * 0)) / (cosh (√(2 * hh / (kk * tt)) * 0) + hh / (kk * √(2 * hh / (kk * tt))) * sinh (√(2 * hh / (kk * tt)) * 0)) = hh := by
  simp only [Real.sinh_eq, Real.cosh_eq, Real.tanh_eq_sinh_div_cosh]
  field_simp
  ring

/-- For the parabolic profile across the thickness, the temperature excess at the midplane is larger than that at the surface by hh·tt/(4·kk) times the surface excess. -/
theorem midplane_surface_difference_of_parabolic_profile (hh kk tt : ℝ) (hhh : 0 < hh) (hkk : 0 < kk) (htt : 0 < tt) :
    1 + hh / (kk * tt) * (tt ^ 2 / 4 - 0 ^ 2) - (1 + hh / (kk * tt) * (tt ^ 2 / 4 - (tt / 2) ^ 2)) = hh * tt / (4 * kk) := by
  field_simp
  ring

/-- For the temperature profile with a sealed tip, the conductive heat flux into the fin at the base, per unit base excess, equals kk·ms·tanh(ms·LL). -/
theorem sealed_tip_base_flux_eq_tanh (hh kk tt LL ms : ℝ) (hhh : 0 < hh) (hkk : 0 < kk) (htt : 0 < tt) (hLL : 0 < LL)
    (ems : ms = √(2 * hh / (kk * tt))) :
    (-kk) * deriv (fun xx ↦ cosh (√(2 * hh / (kk * tt)) * (LL - xx)) / cosh (√(2 * hh / (kk * tt)) * LL)) 0 = kk * ms * tanh (ms * LL) := by
  subst ems
  have hder : HasDerivAt (fun xx ↦ cosh (√(2 * hh / (kk * tt)) * (LL - xx)) / cosh (√(2 * hh / (kk * tt)) * LL)) _ 0 :=
    (((hasDerivAt_id' _).const_sub LL).const_mul (√(2 * hh / (kk * tt)))).cosh.div_const (cosh (√(2 * hh / (kk * tt)) * LL))
  rw [hder.deriv]
  simp only [Real.sinh_eq, Real.cosh_eq, Real.tanh_eq_sinh_div_cosh]
  field_simp
  ring

end HeatConductionInAStraightFin
